import Mathlib

/-!
# Elastic energy of coherent composition waves in cubic crystals

A coherent cubic crystal with composition-independent elastic constants C11, C12 and C44 carries a plane composition wave. In linear elasticity its elastic energy density is Y·ε0², where ε0 is the strain the local material would have if cut free, and Y depends on the wave's direction.

The squared components of the unit wave normal along the cube axes are x1, x2, x3; p is the sum of their pairwise products, q their product, and pp the value of p when q = p/9. The anisotropy is dl = C11 − C12 − 2·C44, b is C12 + C44, and F1, F2, F3 are C44 + dl·xᵢ. Pd, Nd and Td are polynomials in p and q used to compare directions.

s100 is Y for a wave along 100. Ey and nu are the isotropic crystal's Young's modulus and Poisson's ratio, written with C11 and C12.
-/

open Real

namespace ElasticEnergyOfCoherentCompositionWaves

/-- The product of the three direction factors C44 + dl·xᵢ equals the polynomial Pd in p and q. -/
theorem product_of_direction_factors_eq_polynomial (C11 C12 C44 x1 x2 dl F1 F2 x3 F3 p q Pd : ℝ) (hC11 : 0 < C11) (hC12 : 0 < C12)
    (hC44 : 0 < C44) (hx1 : 0 < x1) (hx2 : 0 < x2) (edl : dl = C11 - C12 - 2 * C44)
    (eF1 : F1 = C44 + dl * x1) (eF2 : F2 = C44 + dl * x2) (ex3 : x3 = 1 - x1 - x2)
    (eF3 : F3 = C44 + dl * x3) (ep : p = x1 * x2 + x2 * x3 + x3 * x1) (eq : q = x1 * x2 * x3)
    (ePd : Pd = C44 ^ 3 + C44 ^ 2 * dl + C44 * dl ^ 2 * p + dl ^ 3 * q) :
    F1 * F2 * F3 = Pd := by
  subst ePd eq ep eF3 ex3 eF2 eF1 edl
  ring

/-- Each squared direction component times the direction factors of the other two axes, summed over the three axes, gives the polynomial Nd in p and q. -/
theorem weighted_pair_products_eq_polynomial (C11 C12 C44 x1 x2 dl F1 F2 x3 F3 p q Nd : ℝ) (hC11 : 0 < C11) (hC12 : 0 < C12)
    (hC44 : 0 < C44) (hx1 : 0 < x1) (hx2 : 0 < x2) (edl : dl = C11 - C12 - 2 * C44)
    (eF1 : F1 = C44 + dl * x1) (eF2 : F2 = C44 + dl * x2) (ex3 : x3 = 1 - x1 - x2)
    (eF3 : F3 = C44 + dl * x3) (ep : p = x1 * x2 + x2 * x3 + x3 * x1) (eq : q = x1 * x2 * x3)
    (eNd : Nd = C44 ^ 2 + 2 * C44 * dl * p + 3 * dl ^ 2 * q) :
    x1 * F2 * F3 + x2 * F3 * F1 + x3 * F1 * F2 = Nd := by
  subst eNd eq ep eF3 ex3 eF2 eF1 edl
  ring

/-- The combination (b − C11)·Nd + Pd equals −dl·Td, with the elastic anisotropy dl as a factor. -/
theorem anisotropy_factors_out_of_direction_difference (C11 C12 C44 x1 x2 dl x3 p q Nd Pd Td b : ℝ) (hC11 : 0 < C11) (hC12 : 0 < C12)
    (hC44 : 0 < C44) (hx1 : 0 < x1) (hx2 : 0 < x2) (edl : dl = C11 - C12 - 2 * C44)
    (ex3 : x3 = 1 - x1 - x2) (ep : p = x1 * x2 + x2 * x3 + x3 * x1) (eq : q = x1 * x2 * x3)
    (eNd : Nd = C44 ^ 2 + 2 * C44 * dl * p + 3 * dl ^ 2 * q)
    (ePd : Pd = C44 ^ 3 + C44 ^ 2 * dl + C44 * dl ^ 2 * p + dl ^ 3 * q)
    (eTd : Td = C44 * (2 * C44 + dl) * p + dl * (3 * C44 + 2 * dl) * q) (eb : b = C12 + C44) :
    (b - C11) * Nd + Pd = (-dl) * Td := by
  subst eb eTd ePd eNd eq ep ex3 edl
  ring

/-- For the squared components of a unit wave normal, p − 9q equals a sum of squared differences between two components, each weighted by the third. -/
theorem p_sub_nine_q_eq_weighted_squares (x1 x2 x3 p q : ℝ) (hx1 : 0 < x1) (hx2 : 0 < x2) (ex3 : x3 = 1 - x1 - x2)
    (ep : p = x1 * x2 + x2 * x3 + x3 * x1) (eq : q = x1 * x2 * x3) :
    p - 9 * q = x1 * (x2 - x3) ^ 2 + x2 * (x3 - x1) ^ 2 + x3 * (x1 - x2) ^ 2 := by
  subst eq ep ex3
  ring

/-- When q = p/9, the polynomial Td equals 2(C11 − C12 + C44)²·p/9. -/
theorem direction_polynomial_at_q_eq_p_div_nine (C11 C12 C44 pp dl : ℝ) (hC11 : 0 < C11) (hC12 : 0 < C12) (hC44 : 0 < C44) (hpp : 0 < pp)
    (edl : dl = C11 - C12 - 2 * C44) :
    C44 * (2 * C44 + dl) * pp + dl * (3 * C44 + 2 * dl) * pp / 9 = 2 * (C11 - C12 + C44) ^ 2 * pp / 9 := by
  subst edl
  ring

/-- The elastic energy coefficient for a wave along 100 equals Ey/(1 − nu). -/
theorem elastic_coefficient_100_eq_young_div_one_sub_poisson (C11 C12 Ey nu s100 : ℝ) (hC11 : 0 < C11) (hC12 : 0 < C12) (hne : 1 - nu ≠ 0)
    (eEy : Ey = (C11 - C12) * (C11 + 2 * C12) / (C11 + C12)) (enu : nu = C12 / (C11 + C12))
    (es100 : s100 = C11 + C12 - 2 * C12 ^ 2 / C11) :
    s100 = Ey / (1 - nu) := by
  subst es100 enu eEy
  grind

/-- With the isotropic value C44 = (C11 − C12)/2, the elastic energy coefficient for a wave along 111, 6·C44·(C11 + 2·C12)/(C11 + 2·C12 + 4·C44), equals Ey/(1 − nu). -/
theorem isotropic_elastic_coefficient_111_eq_young_div_one_sub_poisson (C11 C12 Ey nu : ℝ) (hC11 : 0 < C11) (hC12 : 0 < C12)
    (hne : C11 + 2 * C12 + 4 * ((C11 - C12) / 2) ≠ 0) (hne1 : 1 - nu ≠ 0)
    (eEy : Ey = (C11 - C12) * (C11 + 2 * C12) / (C11 + C12)) (enu : nu = C12 / (C11 + C12)) :
    6 * ((C11 - C12) / 2) * (C11 + 2 * C12) / (C11 + 2 * C12 + 4 * ((C11 - C12) / 2)) = Ey / (1 - nu) := by
  subst enu eEy
  field_simp
  ring

end ElasticEnergyOfCoherentCompositionWaves
